import Mathlib

/-!
# Occupancy of a gate-oxide defect under a switched bias

A gate-oxide defect is either neutral or charged. The gate bias switches instantaneously between a stress level, lasting a fraction d of each period T, and a recovery level, lasting the fraction 1 − d. During stress the defect only captures charge, at the constant rate 1/tc when neutral; during recovery it only emits, at the constant rate 1/te when charged. The occupancy is the probability that the defect is charged. In a single phase, t is the time since the phase began and fi the occupancy at its start. For the periodic state, x = d·T/tc and y = (1 − d)·T/te, and Psym is the peak occupancy, reached at the end of stress. Finally, r = d/(1 − d) is the ratio of stress time to recovery time, and u = ln(tc/te).
-/

open Real

namespace OccupancyOfAGateOxideDefect

/-- During stress, the occupancy 1 − (1 − fi)·e^(−t/tc) has a time derivative equal to the probability that the defect is neutral, divided by tc. -/
theorem stress_occupancy_satisfies_capture_equation (t tc fi : ℝ) (ht : 0 < t) (htc : 0 < tc) (hfi : 0 < fi) :
    deriv (fun t ↦ 1 - (1 - fi) * exp ((-t) / tc)) t = (1 - (1 - (1 - fi) * exp ((-t) / tc))) / tc := by
  have hder : HasDerivAt (fun t ↦ 1 - (1 - fi) * exp ((-t) / tc)) _ t :=
    (((hasDerivAt_id' _).fun_neg.div_const tc).exp.const_mul (1 - fi)).const_sub 1
  rw [hder.deriv]
  ring

/-- During recovery, the occupancy fi·e^(−t/te) has a time derivative equal to minus the occupancy divided by te. -/
theorem recovery_occupancy_satisfies_emission_equation (t te fi : ℝ) (ht : 0 < t) (hte : 0 < te) (hfi : 0 < fi) :
    deriv (fun t ↦ fi * exp ((-t) / te)) t = (-fi) * exp ((-t) / te) / te := by
  have hder : HasDerivAt (fun t ↦ fi * exp ((-t) / te)) _ t :=
    ((hasDerivAt_id' _).fun_neg.div_const te).exp.const_mul fi
  rw [hder.deriv]
  ring

/-- Let the capture rate 1/tc be weighted by the stress fraction d and the emission rate 1/te by the recovery fraction 1 − d. The weighted capture rate divided by the sum of the two weighted rates equals 1/(1 + tc·(1 − d)/(d·te)). -/
theorem capture_share_of_time_weighted_rates (tc te d : ℝ) (htc : 0 < tc) (hte : 0 < te) (hd : 0 < d)
    (hne : d / tc + (1 - d) / te ≠ 0) (hne1 : 1 + tc * (1 - d) / (d * te) ≠ 0) :
    d / tc / (d / tc + (1 - d) / te) = 1 / (1 + tc * (1 - d) / (d * te)) := by
  field_simp

/-- If the peak occupancy is (1 − e^(−x))/(1 − e^(−x−y)), then the trough occupancy, which is e^(−y) times the peak, equals (e^x − 1)/(e^(x+y) − 1). -/
theorem trough_occupancy_from_peak_occupancy (x y Psym : ℝ) (hx : 0 < x) (hy : 0 < y) (hne : 1 - exp ((-x) - y) ≠ 0)
    (hne1 : exp (x + y) - 1 ≠ 0) (ePsym : Psym = (1 - exp (-x)) / (1 - exp ((-x) - y))) :
    exp (-y) * Psym = (exp x - 1) / (exp (x + y) - 1) := by
  subst ePsym
  simp only [Real.exp_add, Real.exp_sub, Real.exp_neg]
  field_simp

/-- For positive u, the derivative of −ln(e^(−u) + 1/r) with respect to u is the occupancy expression 1/(1 + e^u/r). -/
theorem antiderivative_of_occupancy_in_log_time_constant_ratio (u r : ℝ) (hu : 0 < u) (hr : 0 < r) :
    deriv (fun u ↦ -log (exp (-u) + 1 / r)) u = 1 / (1 + exp u / r) := by
  have hder : HasDerivAt (fun u ↦ -log (exp (-u) + 1 / r)) _ u :=
    (((hasDerivAt_id' _).fun_neg.exp.add_const (1 / r)).log (by positivity)).fun_neg
  rw [hder.deriv]
  simp only [Real.exp_add, Real.exp_sub, Real.exp_neg]
  field_simp

end OccupancyOfAGateOxideDefect
